import Mathlib

/-!
# Virtual Nitrogen Pressure of Partly Cracked Ammonia

Pure NH₃ is cracked to N₂ and H₂ until the fraction a of its molecules has reacted. The composition is then frozen, and the gas, an ideal mixture at total pressure P, meets a nitride surface. The surface is in equilibrium with NH₃ and H₂, while its exchange with N₂ is blocked. The flow keeps the gas composition unchanged.

xNH3, xN2 and xH2 are the mole fractions in the frozen gas. Ks is the equilibrium constant of 2 NH₃ ⇌ N₂ + 3 H₂ at the temperature of the solid, p(N₂) p(H₂)³/p(NH₃)² at full equilibrium, in units of pressure squared. pv is the virtual nitrogen pressure: the pressure of ideal N₂, at the same temperature, whose chemical potential per nitrogen atom equals that of the surface nitrogen. It enters the theorems as a formula in a, P and Ks.
-/

open Real

namespace VirtualNitrogenPressureOfPartlyCracked

/-- The mole fractions of NH₃, N₂ and H₂ in ammonia cracked to the fraction a add up to 1. -/
theorem mole_fractions_of_cracked_ammonia_sum_to_one (a xH2 xN2 xNH3 : ℝ) (ha : 0 < a) (exH2 : xH2 = 3 * a / 2 / (1 + a))
    (exN2 : xN2 = a / 2 / (1 + a)) (exNH3 : xNH3 = (1 - a) / (1 + a)) :
    xNH3 + xN2 + xH2 = 1 := by
  subst exNH3 exN2 exH2
  field_simp
  ring

/-- With the partial pressures of NH₃ and H₂ in the frozen gas, the expression Ks · p(NH₃)²/p(H₂)³ equals the formula for the virtual nitrogen pressure in terms of a, P and Ks. -/
theorem virtual_pressure_from_partial_pressures (a P Ks pv xH2 xNH3 : ℝ) (ha : 0 < a) (hP : 0 < P) (hKs : 0 < Ks)
    (epv : pv = Ks * (1 - a) ^ 2 * (1 + a) / (P * (3 * a / 2) ^ 3))
    (exH2 : xH2 = 3 * a / 2 / (1 + a)) (exNH3 : xNH3 = (1 - a) / (1 + a)) :
    Ks * (P * xNH3) ^ 2 / (P * xH2) ^ 3 = pv := by
  subst exNH3 exH2 epv
  field_simp

/-- The virtual nitrogen pressure divided by the actual partial pressure of N₂ in the frozen gas equals 16 Ks (1 − a²)²/(27 P² a⁴). -/
theorem ratio_of_virtual_to_actual_nitrogen_pressure (a P Ks pv xN2 : ℝ) (ha : 0 < a) (hP : 0 < P) (hKs : 0 < Ks)
    (epv : pv = Ks * (1 - a) ^ 2 * (1 + a) / (P * (3 * a / 2) ^ 3))
    (exN2 : xN2 = a / 2 / (1 + a)) :
    pv / (P * xN2) = 16 * Ks * (1 - a ^ 2) ^ 2 / (27 * P ^ 2 * a ^ 4) := by
  subst exN2 epv
  field_simp
  ring

end VirtualNitrogenPressureOfPartlyCracked
